import Mathlib

/-!
# Side lengths and area of a MoS₂ monolayer domain with two edge velocities

A flat single-crystal MoS₂ monolayer domain is bounded by straight edges whose outward normals are π/3 apart. The edges alternate between types A and B. hA and hB are the distances from the domain's centre to the lines of the A and B edges. For hB/2 < hA < 2hB the domain is a hexagon with A edges of length 2(2hB − hA)/√3, B edges of length 2(2hA − hB)/√3 and area √3(4hA hB − hA² − hB²).

vA and vB are the constant outward normal velocities of the A and B edges, and t is the time since growth began from a point, so that hA = vA t and hB = vB t. For vA ≥ 2vB the domain is a triangle of B edges with side 2√3 vB t.
-/

open Real

namespace SideLengthsAndAreaOfA

/-- The B edge length given by the hexagon formula, minus the side of the triangle of B edges, equals 4t(vA − 2vB)/√3. -/
theorem hexagon_formula_sub_triangle_side (vA vB t : ℝ) (hvA : 0 < vA) (hvB : 0 < vB) (ht : 0 < t) :
    2 * t * (2 * vA - vB) / √3 - 2 * √3 * vB * t = 4 * t * (vA - 2 * vB) / √3 := by
  field_simp
  rw [Real.sq_sqrt (by positivity)]
  ring

/-- For a hexagon grown from a point, the time derivative of the area equals the sum over the six edges of edge length times normal velocity. -/
theorem deriv_hexagon_area_wrt_time_eq_swept_rate (vA vB t : ℝ) (hvA : 0 < vA) (hvB : 0 < vB) (ht : 0 < t) :
    deriv (fun t ↦ √3 * (4 * vA * vB - vA ^ 2 - vB ^ 2) * t ^ 2) t = 3 * (vA * 2 * t * (2 * vB - vA) / √3 + vB * 2 * t * (2 * vA - vB) / √3) := by
  have hder : HasDerivAt (fun t ↦ √3 * (4 * vA * vB - vA ^ 2 - vB ^ 2) * t ^ 2) _ t :=
    ((hasDerivAt_id' _).fun_pow 2).const_mul (√3 * (4 * vA * vB - vA ^ 2 - vB ^ 2))
  rw [hder.deriv]
  field_simp
  rw [Real.sq_sqrt (by positivity)]
  ring

end SideLengthsAndAreaOfA
